import Mathlib

/-!
# Permanent electric dipole and spin splitting in a model of two doublets

Two spin-½ doublets of opposite parity have the Hamiltonian H₀ = −gτ₃+aτ₁+bτ₂ and the electric dipole operator dl·τ₁σ; the Pauli matrices τ act on parity, σ on spin. Here g > 0 is half the unmixed gap and dl > 0 the transition dipole moment. The term in a violates parity and time reversal, that in b only parity. Om = √(g²+a²+b²) is half the zero-field level separation, and dm = −dl·a/Om is the lower doublet's permanent dipole moment.

In a static electric field of signed strength x along axis 3, the lower energies are taken as given: Wp = −√(g²+b²+(a−dl·x)²) for spin up and Wm = −√(g²+b²+(a+dl·x)²) for spin down. The real number y stands for μB, the signed magnetic moment times a magnetic field along axis 3, taken to add 2y to the splitting Wm−Wp.
-/

open Real

namespace PermanentElectricDipoleAndSpinSplitting

/-- At zero electric field, the derivative of the lower spin-up energy with respect to the field is −dm, minus the permanent dipole moment. -/
theorem spin_up_energy_slope_at_zero_field_eq_neg_dipole (g dl a b Om dm : ℝ) (hg : 0 < g) (hdl : 0 < dl) (hne : Om ≠ 0)
    (eOm : Om = √(g ^ 2 + a ^ 2 + b ^ 2)) (edm : dm = (-dl) * a / Om) :
    deriv (fun x ↦ -√(g ^ 2 + b ^ 2 + (a - dl * x) ^ 2)) 0 = -dm := by
  subst edm eOm
  have hder : HasDerivAt (fun x ↦ -√(g ^ 2 + b ^ 2 + (a - dl * x) ^ 2)) _ 0 :=
    ((((((hasDerivAt_id' _).const_mul dl).const_sub a).fun_pow 2).const_add (g ^ 2 + b ^ 2)).sqrt (by positivity)).fun_neg
  rw [hder.deriv]
  ring

/-- At zero electric field, the derivative of the lower spin-down energy with respect to the field is +dm, the permanent dipole moment. -/
theorem spin_down_energy_slope_at_zero_field_eq_dipole (g dl a b Om dm : ℝ) (hg : 0 < g) (hdl : 0 < dl) (hne : Om ≠ 0)
    (eOm : Om = √(g ^ 2 + a ^ 2 + b ^ 2)) (edm : dm = (-dl) * a / Om) :
    deriv (fun x ↦ -√(g ^ 2 + b ^ 2 + (a + dl * x) ^ 2)) 0 = dm := by
  subst edm eOm
  have hder : HasDerivAt (fun x ↦ -√(g ^ 2 + b ^ 2 + (a + dl * x) ^ 2)) _ 0 :=
    ((((((hasDerivAt_id' _).const_mul dl).const_add a).fun_pow 2).const_add (g ^ 2 + b ^ 2)).sqrt (by positivity)).fun_neg
  rw [hder.deriv]
  ring

/-- The spin splitting Wm − Wp + 2y of the lower doublet changes sign when the electric field x and the magnetic term y are both reversed. -/
theorem spin_splitting_odd_under_reversal_of_both_fields (g dl a b x y Wm Wp : ℝ) (hg : 0 < g) (hdl : 0 < dl)
    (eWm : Wm = -√(g ^ 2 + b ^ 2 + (a + dl * x) ^ 2))
    (eWp : Wp = -√(g ^ 2 + b ^ 2 + (a - dl * x) ^ 2)) :
    (-√(g ^ 2 + b ^ 2 + (a + dl * (-x)) ^ 2)) - (-√(g ^ 2 + b ^ 2 + (a - dl * (-x)) ^ 2)) + 2 * (-y) = -(Wm - Wp + 2 * y) := by
  subst eWp eWm
  ring

end PermanentElectricDipoleAndSpinSplitting
